# Stability of the lowest embedded energy against errors in the environment projector

A molecule is divided into an environment, whose occupied orbitals are computed first, and an active region, whose electrons must stay orthogonal to those orbitals. If the environment orbitals are slightly wrong, the active electrons are confined to a slightly wrong space. How far can their lowest one-electron energy move?

The question arises in projector-based embedding whenever environment orbitals are loosely converged; it is treated here for a single fixed one-electron operator F in a finite basis. In a self-consistent calculation F also changes with the environment density, and that change must be estimated separately.

The states are unit vectors in a complex inner-product space E, with ⟨·,·⟩ linear in its second argument.

```lean
import Mathlib

noncomputable section

namespace ProjectorEmbedding

variable {E : Type*} [NormedAddCommGroup E] [InnerProductSpace ℂ E]
```

The environment enters through an operator P that projects orthogonally onto its orbitals.

```lean
/-- An orthogonal projector: an idempotent and symmetric operator. -/
structure IsOrthProjector (P : E →L[ℂ] E) : Prop where
  idem : ∀ x, P (P x) = P x
  symm : ∀ x y, inner ℂ (P x) y = inner ℂ x (P y)
```

The energy of a unit vector x is ⟨x,Fx⟩. Lean takes the real part, which changes nothing for symmetric F.

```lean
/-- The real part of the expectation value `⟨x, F x⟩`. -/
def energy (F : E →L[ℂ] E) (x : E) : ℝ := (inner ℂ x (F x)).re
```

"Active states" here are all unit vectors orthogonal to the environment, virtual orbitals included.

```lean
/-- The normalised states that the environment projector `P` annihilates. -/
def activeStates (P : E →L[ℂ] E) : Set E := {x | P x = 0 ∧ ‖x‖ = 1}
```

Write m(P) for the embedded energy, the infimum over these states.

```lean
/-- The embedded energy: the infimum of the real part of `⟨x, F x⟩` over the normalised states in
the kernel of `P`. -/
def embeddedEnergy (F P : E →L[ℂ] E) : ℝ := sInf (energy F '' activeStates P)
```

## (a) From a kernel vector to a state

Let Py = 0 with y ≠ 0, and set u = y/‖y‖. Show that

Pu = 0 and ‖u‖ = 1.

By linearity Pu = Py/‖y‖ = 0, and ‖u‖ = ‖y‖/‖y‖ = 1.

```lean
/-- Normalising a nonzero vector of the kernel of `P` gives an active state. -/
theorem normalize_mem {P : E →L[ℂ] E} {y : E} (hy : P y = 0) (h0 : y ≠ 0) :
    ((‖y‖⁻¹ : ℝ) : ℂ) • y ∈ activeStates P := by
  refine ⟨by rw [map_smul, hy, smul_zero], ?_⟩
  rw [norm_smul, Complex.norm_real, norm_inv, norm_norm]
  exact inv_mul_cancel₀ (norm_ne_zero_iff.mpr h0)
```

## (b) The infimum is a minimum

Let F be symmetric, let E be finite-dimensional and let P have a nonzero kernel. Show that some active state x satisfies

⟨x,Fx⟩ = m(P) ≤ ⟨u,Fu⟩ for every active state u.

The active states are the unit sphere intersected with the closed kernel of P. This set is compact, and nonempty by (a). The energy is continuous, so it attains its minimum. `IsLeast` expresses both the attainment and the lower bound. The Lean statement concerns the real part of ⟨x,Fx⟩, so it does not assume that F is symmetric.

```lean
/-- In finite dimension, if the kernel of `P` is nonzero, the embedded energy is attained by an
active state and is the least real part of `⟨x, F x⟩` over the active states `x`. -/
theorem embeddedEnergy_isLeast [FiniteDimensional ℂ E] (F : E →L[ℂ] E) {P : E →L[ℂ] E}
    (hk : ∃ y, P y = 0 ∧ y ≠ 0) :
    IsLeast (energy F '' activeStates P) (embeddedEnergy F P) := by
  have := FiniteDimensional.proper ℂ E
  -- the active states form a compact set
  have hc : IsCompact (activeStates P) := by
    have h : activeStates P = Metric.sphere 0 1 ∩ {x | P x = 0} := by
      ext x
      simp [activeStates, and_comm]
    rw [h]
    exact (isCompact_sphere 0 1).inter_right (isClosed_eq P.continuous continuous_const)
  have hF : Continuous (energy F) :=
    Complex.continuous_re.comp (continuous_inner.comp (continuous_id.prodMk F.continuous))
  obtain ⟨y, hy, h0⟩ := hk
  exact (hc.image hF).isLeast_sInf ⟨_, _, normalize_mem hy h0, rfl⟩
```

## (c) Energies of two nearby states

Let F be symmetric, c a real energy shift, and u, x unit vectors. With F − c meaning F minus c times the identity, and the operator norm on operators, show that

⟨u,Fu⟩ − ⟨x,Fx⟩ ≤ ‖F − c‖ ‖u − x‖ ‖u + x‖.

Put G = F − c and expand:

Re⟨u − x, G(u + x)⟩ = ⟨u,Gu⟩ − ⟨x,Gx⟩ + Re⟨u,Gx⟩ − Re⟨x,Gu⟩.

The last two terms cancel by symmetry, and the shift cancels because ‖u‖ = ‖x‖. The left side of the target therefore equals Re⟨u − x, G(u + x)⟩. Cauchy–Schwarz and ‖G(u + x)‖ ≤ ‖G‖ ‖u + x‖ finish the estimate. In Lean, `he` is the identity, and `linear_combination` collects the cancellations.

```lean
/-- For symmetric `F`, real `c` and unit vectors `u`, `x`, the expectation value in `u` exceeds
that in `x` by at most `‖F - c‖ ‖u - x‖ ‖u + x‖`. -/
theorem energy_sub_le {F : E →L[ℂ] E} (hF : (F : E →ₗ[ℂ] E).IsSymmetric) (c : ℝ) {u x : E}
    (hu : ‖u‖ = 1) (hx : ‖x‖ = 1) : energy F u - energy F x ≤
      ‖F - (c : ℂ) • ContinuousLinearMap.id ℂ E‖ * (‖u - x‖ * ‖u + x‖) := by
  have hs : inner ℂ (F u) x = inner ℂ u (F x) := hF u x
  have h : (inner ℂ u (F x)).re = (inner ℂ x (F u)).re := by
    rw [← hs, ← inner_conj_symm (F u) x, Complex.conj_re]
  have hr : (inner ℂ u x).re = (inner ℂ x u).re := by
    rw [← inner_conj_symm u x, Complex.conj_re]
  have huu : (inner ℂ u u).re = ‖u‖ ^ 2 := inner_self_eq_norm_sq (𝕜 := ℂ) u
  have hxx : (inner ℂ x x).re = ‖x‖ ^ 2 := inner_self_eq_norm_sq (𝕜 := ℂ) x
  rw [hu] at huu
  rw [hx] at hxx
  -- the cross terms and the shift `c` cancel
  have he : energy F u - energy F x =
      (inner ℂ (u - x) ((F - (c : ℂ) • ContinuousLinearMap.id ℂ E) (u + x))).re := by
    change _ = (inner ℂ (u - x) (F (u + x) - (c : ℂ) • (u + x))).re
    simp only [energy, map_add, inner_sub_left, inner_sub_right, inner_add_right,
      inner_smul_right, Complex.sub_re, Complex.add_re, Complex.re_ofReal_mul]
    linear_combination -h + c * huu - c * hxx + c * hr
  rw [he]
  refine (Complex.re_le_norm _).trans ((norm_inner_le_norm _ _).trans ?_)
  rw [mul_left_comm]
  exact mul_le_mul_of_nonneg_left (ContinuousLinearMap.le_opNorm _ _) (norm_nonneg _)
```

## (d) An active state close to a given state

Let P be an orthogonal projector with nonzero kernel and x a unit vector. Find an active state u with

(Re⟨u,x⟩)² ≥ 1 − ‖Px‖².

Let y = x − Px, so Py = 0. Since ⟨Px,x⟩ = ⟨Px,Px⟩ = ‖Px‖²,

⟨y,x⟩ = 1 − ‖Px‖².

Also ⟨y,Px⟩ = ⟨Py,x⟩ = 0, hence ‖y‖² = ⟨y,x⟩. If y ≠ 0, take u = y/‖y‖; then ⟨u,x⟩ = ‖y‖, and equality holds. If y = 0, the right side is zero and any active state serves. The `by_cases` step separates these cases.

```lean
/-- If the orthogonal projector `P` has nonzero kernel, every unit vector `x` has an active
state `u` of `P` with squared real overlap at least `1 - ‖P x‖²`. -/
theorem exists_overlap {P : E →L[ℂ] E} (hP : IsOrthProjector P)
    (hk : ∃ y, P y = 0 ∧ y ≠ 0) {x : E} (hx : ‖x‖ = 1) :
    ∃ u ∈ activeStates P, 1 - ‖P x‖ ^ 2 ≤ (inner ℂ u x).re ^ 2 := by
  have hself : ∀ z : E, (inner ℂ z z).re = ‖z‖ ^ 2 :=
    fun z => inner_self_eq_norm_sq (𝕜 := ℂ) z
  have hp : (inner ℂ (P x) x).re = ‖P x‖ ^ 2 := by
    rw [← hself, ← hP.symm (P x) x, hP.idem]
  have hyx : (inner ℂ (x - P x) x).re = 1 - ‖P x‖ ^ 2 := by
    rw [inner_sub_left, Complex.sub_re, hself, hp, hx, one_pow]
  by_cases h0 : x - P x = 0
  · -- `x` lies in the environment: any active state will do
    obtain ⟨y, hy, hy0⟩ := hk
    refine ⟨_, normalize_mem hy hy0, ?_⟩
    rw [← hyx, h0, inner_zero_left, Complex.zero_re]
    positivity
  · -- otherwise project `x` onto the kernel and normalise
    have hPy : P (x - P x) = 0 := by rw [map_sub, hP.idem, sub_self]
    have hyy : ‖x - P x‖ ^ 2 = 1 - ‖P x‖ ^ 2 := by
      rw [← hself, inner_sub_right, ← hP.symm (x - P x) x, hPy, inner_zero_left, sub_zero,
        hyx]
    refine ⟨_, normalize_mem hPy h0, le_of_eq ?_⟩
    have hn : ‖x - P x‖ ≠ 0 := norm_ne_zero_iff.mpr h0
    rw [inner_smul_left, Complex.conj_ofReal, Complex.re_ofReal_mul, hyx, ← hyy]
    field_simp
```

## (e) Two environments, any zero of energy

Let P and P' be orthogonal projectors with nonzero kernels, E finite-dimensional and F symmetric. Show for every real c that

|m(P) − m(P')| ≤ 2 ‖F − c‖ ‖P − P'‖.

Let x be the minimiser for P from (b), and u the state that (d) supplies for P'. With r = Re⟨u,x⟩,

‖u − x‖² ‖u + x‖² = (2 − 2r)(2 + 2r) = 4(1 − r²) ≤ 4‖P'x‖².

Because Px = 0,

‖P'x‖ = ‖(P − P')x‖ ≤ ‖P − P'‖.

Since m(P') ≤ ⟨u,Fu⟩, part (c) gives

m(P') − m(P) ≤ 2 ‖F − c‖ ‖P − P'‖.

Exchanging P and P' gives the other sign. Lean proves the one-sided bound once, as `key`, and uses it twice.

```lean
/-- For symmetric `F`, orthogonal projectors `P`, `P'` with nonzero kernels in finite dimension
and any real `c`, the embedded energies differ by at most `2 ‖F - c‖ ‖P - P'‖`. -/
theorem embeddedEnergy_stability_shift [FiniteDimensional ℂ E] {F P P' : E →L[ℂ] E}
    (hF : (F : E →ₗ[ℂ] E).IsSymmetric) (hP : IsOrthProjector P) (hP' : IsOrthProjector P')
    (hk : ∃ y, P y = 0 ∧ y ≠ 0) (hk' : ∃ y, P' y = 0 ∧ y ≠ 0) (c : ℝ) :
    |embeddedEnergy F P - embeddedEnergy F P'| ≤
      2 * ‖F - (c : ℂ) • ContinuousLinearMap.id ℂ E‖ * ‖P - P'‖ := by
  have key : ∀ A B : E →L[ℂ] E, IsOrthProjector B → (∃ y, A y = 0 ∧ y ≠ 0) →
      (∃ y, B y = 0 ∧ y ≠ 0) → embeddedEnergy F B - embeddedEnergy F A ≤
        2 * ‖F - (c : ℂ) • ContinuousLinearMap.id ℂ E‖ * ‖A - B‖ := by
    intro A B hB hA0 hB0
    obtain ⟨⟨x, ⟨hx0, hx1⟩, hxe⟩, -⟩ := embeddedEnergy_isLeast F hA0
    obtain ⟨u, hu, hov⟩ := exists_overlap hB hB0 hx1
    have hd : ‖A x - B x‖ ≤ ‖A - B‖ * ‖x‖ := (A - B).le_opNorm x
    rw [hx0, zero_sub, norm_neg, hx1, mul_one] at hd
    have h1 : ‖u + x‖ ^ 2 = ‖u‖ ^ 2 + 2 * (inner ℂ u x).re + ‖x‖ ^ 2 :=
      norm_add_sq (𝕜 := ℂ) u x
    have h2 : ‖u - x‖ ^ 2 = ‖u‖ ^ 2 - 2 * (inner ℂ u x).re + ‖x‖ ^ 2 :=
      norm_sub_sq (𝕜 := ℂ) u x
    rw [hu.2, hx1] at h1 h2
    -- the overlap bounds the product of the two distances
    have h3 : ‖u - x‖ * ‖u + x‖ ≤ 2 * ‖B x‖ := by
      refine le_of_abs_le (abs_le_of_sq_le_sq ?_ (by positivity))
      rw [mul_pow, h1, h2]
      linarith
    have h4 := (embeddedEnergy_isLeast F hB0).2 ⟨u, hu, rfl⟩
    have h5 := energy_sub_le hF c hu.2 hx1
    have h6 := mul_le_mul_of_nonneg_left
      (h3.trans (by linarith : 2 * ‖B x‖ ≤ 2 * ‖A - B‖))
      (norm_nonneg (F - (c : ℂ) • ContinuousLinearMap.id ℂ E))
    linarith
  rw [abs_sub_le_iff]
  exact ⟨norm_sub_rev P P' ▸ key P' P hP hk' hk, key P P' hP' hk hk'⟩
```

## (f) The bound without a shift

Deduce that

|m(P) − m(P')| ≤ 2 ‖F‖ ‖P − P'‖.

Set c = 0 in (e).

```lean
/-- **Stability of the embedded energy.** For symmetric `F` and orthogonal projectors `P`, `P'`
with nonzero kernels in finite dimension, the embedded energies differ by at most
`2 ‖F‖ ‖P - P'‖`. -/
theorem embeddedEnergy_stability [FiniteDimensional ℂ E] {F P P' : E →L[ℂ] E}
    (hF : (F : E →ₗ[ℂ] E).IsSymmetric) (hP : IsOrthProjector P) (hP' : IsOrthProjector P')
    (hk : ∃ y, P y = 0 ∧ y ≠ 0) (hk' : ∃ y, P' y = 0 ∧ y ≠ 0) :
    |embeddedEnergy F P - embeddedEnergy F P'| ≤ 2 * ‖F‖ * ‖P - P'‖ := by
  simpa using embeddedEnergy_stability_shift hF hP hP' hk hk' 0
```

Some small cases, worked out separately from the Lean proof, show the limits of this bound. In one dimension a nonzero kernel forces P = P' = 0, and both sides vanish. In two dimensions take F = diag(1, −1), P = diag(t, 0) and P' = diag(0, t) with 0 < t ≤ 1. The energies are −1 and 1, while the right side is 2t. At t = 1 equality holds. For t < 1 the bound fails: P and P' are symmetric but not idempotent, as happens when they are built from unnormalised orbitals.

## (g) The projector of one orbital

An environment orbital e defines the operator |e⟩⟨e|.

```lean
/-- The operator `x ↦ ⟨e, x⟩ e` built from an environment orbital `e`. -/
def orbitalProjector (e : E) : E →L[ℂ] E := (innerSL ℂ e).smulRight e
```

For ‖e‖ = 1, write Px = ⟨e,x⟩e and show that

P(Px) = Px and ⟨Px,y⟩ = ⟨x,Py⟩.

First, P(Px) = ⟨e,x⟩⟨e,e⟩e = Px. Second, both inner products equal ⟨x,e⟩⟨e,y⟩.

```lean
/-- For a normalised orbital `e`, the operator `x ↦ ⟨e, x⟩ e` is an orthogonal projector. -/
theorem orbitalProjector_isOrthProjector {e : E} (he : ‖e‖ = 1) :
    IsOrthProjector (orbitalProjector e) := by
  have ha : ∀ x, orbitalProjector e x = (inner ℂ e x : ℂ) • e := fun _ => rfl
  have h1 : inner ℂ e e = (1 : ℂ) := by
    rw [inner_self_eq_norm_sq_to_K, he]
    simp
  refine ⟨fun x => ?_, fun x y => ?_⟩
  · rw [ha x, map_smul, ha e, h1, one_smul]
  · rw [ha x, ha y, inner_smul_left, inner_smul_right, inner_conj_symm, mul_comm]
```

## (h) One environment orbital in a two-level system

Now let c and s be real orbital coefficients with c² + s² = 1; c is no longer an energy shift. For e = (c, s) and v = (−s, c), show that P = |e⟩⟨e| is an orthogonal projector with

Pv = 0 and ‖v‖ = 1.

Since ‖e‖² = c² + s² = 1, part (g) applies. Then ⟨e,v⟩ = −cs + sc = 0 and ‖v‖² = s² + c² = 1. Each such orbital thus meets the conditions that (e) and (f) place on a projector.

```lean
/-- In a two-level system with real `c² + s² = 1`, the environment orbital `(c, s)` gives an
orthogonal projector that has `(-s, c)` as an active state. -/
theorem orbitalProjector_witness {c s : ℝ} (h : c ^ 2 + s ^ 2 = 1) :
    IsOrthProjector (orbitalProjector !₂[(c : ℂ), (s : ℂ)]) ∧
      !₂[-(s : ℂ), (c : ℂ)] ∈ activeStates (orbitalProjector !₂[(c : ℂ), (s : ℂ)]) := by
  have h' : s ^ 2 + c ^ 2 = 1 := by linarith
  refine ⟨orbitalProjector_isOrthProjector ?_, ?_, ?_⟩
  · simp [EuclideanSpace.norm_eq, Fin.sum_univ_two, h]
  · have h0 : inner ℂ !₂[(c : ℂ), (s : ℂ)] !₂[-(s : ℂ), (c : ℂ)] = (0 : ℂ) := by
      simp [PiLp.inner_apply, Fin.sum_univ_two]
      ring
    change (inner ℂ !₂[(c : ℂ), (s : ℂ)] !₂[-(s : ℂ), (c : ℂ)] : ℂ) •
      !₂[(c : ℂ), (s : ℂ)] = 0
    rw [h0, zero_smul]
  · simp [EuclideanSpace.norm_eq, Fin.sum_univ_two, h']

end ProjectorEmbedding
```

```lean
#print axioms ProjectorEmbedding.embeddedEnergy_stability
```

```
'ProjectorEmbedding.embeddedEnergy_stability' depends on axioms: [propext, Classical.choice, Quot.sound]
```
